import Mathlib

/-!
# Charging a capacitance through a string of memory cells: square-law decay of the voltage deficit

A bit line charges a channel of constant capacitance Cs through nn series cells with common gate voltage V_G and gain b. Assume the square law (saturated current: b/2 times overdrive squared), no leakage, no subthreshold current, no charge on inner nodes, and a sufficiently high bit-line voltage. Time is t. The deficit is u = V_G − threshold − channel potential; ui is its initial value.

Giving every cell the average threshold, and measuring u from that, yields the current b·u²/(2·nn). This shortcut is wrong when thresholds differ. In the actual string, the cell next to the capacitance has the highest threshold and is taken to be saturated. With u measured from its threshold, the current is b·u²/2. In each case Cs·du/dt equals minus the current. The theorems check a solution of each equation, with all variables positive reals.
-/

open Real

namespace ChargingACapacitanceThroughAString

/-- For the string with every threshold replaced by the average, the deficit u(t) = ui/(1 + b·ui·t/(2·nn·Cs)) satisfies du/dt = −b·u²/(2·nn·Cs) for t > 0. -/
theorem average_threshold_deficit_solves_rate_equation (t b Cs ui nn : ℝ) (ht : 0 < t) (hb : 0 < b) (hCs : 0 < Cs) (hui : 0 < ui) (hnn : 0 < nn) :
    deriv (fun t ↦ ui / (1 + b * ui * t / (2 * nn * Cs))) t = (-b) * (ui / (1 + b * ui * t / (2 * nn * Cs))) ^ 2 / (2 * nn * Cs) := by
  have hder : HasDerivAt (fun t ↦ ui / (1 + b * ui * t / (2 * nn * Cs))) _ t :=
    (hasDerivAt_const _ ui).fun_div ((((hasDerivAt_id' _).const_mul (b * ui)).div_const (2 * nn * Cs)).const_add 1) (by positivity)
  rw [hder.deriv]
  field_simp
  ring

/-- The deficit u(t) = ui/(1 + b·ui·t/(2·Cs)) satisfies du/dt = −b·u²/(2·Cs) for t > 0, the charging equation when the saturated cell of highest threshold sets the current. -/
theorem highest_threshold_deficit_solves_rate_equation (t b Cs ui : ℝ) (ht : 0 < t) (hb : 0 < b) (hCs : 0 < Cs) (hui : 0 < ui) :
    deriv (fun t ↦ ui / (1 + b * ui * t / (2 * Cs))) t = (-b) * (ui / (1 + b * ui * t / (2 * Cs))) ^ 2 / (2 * Cs) := by
  have hder : HasDerivAt (fun t ↦ ui / (1 + b * ui * t / (2 * Cs))) _ t :=
    (hasDerivAt_const _ ui).fun_div ((((hasDerivAt_id' _).const_mul (b * ui)).div_const (2 * Cs)).const_add 1) (by positivity)
  rw [hder.deriv]
  field_simp
  ring

end ChargingACapacitanceThroughAString
